import Mathlib

/-!
# Screening and vortex flow equations for the BKT transition of a superconducting film

A superconducting film of thickness ds and penetration depth ls has Pearl length Λ = 2·ls²/ds; q is a wave number. In films much smaller than Λ, vortices interact logarithmically. Ks is the phase stiffness divided by the thermal energy kT, and x = 2/(π·Ks). For vortex–antivortex pairs of size r and core radius ξ, u = ln(r/ξ), and the fugacity y obeys y² = (r/ξ)⁴·exp(−U/kT), with U the pair energy. For dilute pairs, smaller ones screening larger ones, the flow equations dKs/du = −4π³·Ks²·y² and dy/du = (2 − π·Ks)·y are taken as given. Above the Berezinskii–Kosterlitz–Thouless (BKT) transition, unbound vortices of total areal density nf are treated in linearised mean-field theory: Js is the stiffness left by bound pairs, and Wq is the Fourier transform of the screened potential energy of a vortex near a like-signed test vortex. All variables are positive.
-/

open Real

namespace ScreeningAndVortexFlowEquationsFor

/-- The factor f = 1/(1 + 1/(qΛ)), by which a sheet current is reduced by its own magnetic field, satisfies the self-consistency equation f = 1 − ds·f/(2·ls²·q). -/
theorem pearl_factor_solves_current_screening_equation (q ds ls : ℝ) (hq : 0 < q) (hds : 0 < ds) (hls : 0 < ls) :
    1 / (1 + 1 / (q * 2 * ls ^ 2 / ds)) = 1 - ds / (2 * ls ^ 2 * q) / (1 + 1 / (q * 2 * ls ^ 2 / ds)) := by
  field_simp
  ring

/-- With Ks held constant, the fugacity relative to its value at the core scale is √(exp(4u)·exp(−2π·Ks·u)). Its derivative with respect to u is (2 − π·Ks) times itself. -/
theorem fugacity_flow_at_constant_stiffness (Ks u : ℝ) (hKs : 0 < Ks) (hu : 0 < u) :
    deriv (fun u ↦ √(exp (4 * u) * exp ((-2) * π * Ks * u))) u = (2 - π * Ks) * √(exp (4 * u) * exp ((-2) * π * Ks * u)) := by
  have hder : HasDerivAt (fun u ↦ √(exp (4 * u) * exp ((-2) * π * Ks * u))) _ u :=
    (((hasDerivAt_id' _).const_mul 4).exp.fun_mul ((hasDerivAt_id' _).const_mul ((-2) * π * Ks)).exp).sqrt (by positivity)
  rw [hder.deriv]
  field_simp
  rw [Real.sq_sqrt (by positivity)]
  ring

/-- The derivative of x = 2/(π·Ks) with respect to Ks, multiplied by the flow rate −4π³·Ks²·y² of Ks, equals 8π²y². -/
theorem flow_rate_of_inverse_stiffness (y Ks : ℝ) (hy : 0 < y) (hKs : 0 < Ks) :
    deriv (fun Ks ↦ 2 / (π * Ks)) Ks * ((-4) * π ^ 3 * Ks ^ 2 * y ^ 2) = 8 * π ^ 2 * y ^ 2 := by
  have hder : HasDerivAt (fun Ks ↦ 2 / (π * Ks)) _ Ks :=
    (hasDerivAt_const _ 2).fun_div ((hasDerivAt_id' _).const_mul π) (by positivity)
  rw [hder.deriv]
  field_simp
  ring

/-- The derivative of 2π²y² with respect to y, times the flow rate (2 − π·Ks)·y with Ks = 2/(πx), equals the derivative of x − 1 − ln x with respect to x, times the flow rate 8π²y² of x. -/
theorem flow_invariant_terms_change_at_equal_rates (x y : ℝ) (hx : 0 < x) (hy : 0 < y) :
    deriv (fun y ↦ 2 * π ^ 2 * y ^ 2) y * ((2 - π * (2 / (π * x))) * y) = deriv (fun x ↦ x - 1 - log x) x * 8 * π ^ 2 * y ^ 2 := by
  have hder1 : HasDerivAt (fun y ↦ 2 * π ^ 2 * y ^ 2) _ y :=
    ((hasDerivAt_id' _).fun_pow 2).const_mul (2 * π ^ 2)
  have hder2 : HasDerivAt (fun x ↦ x - 1 - log x) _ x :=
    ((hasDerivAt_id' _).sub_const 1).fun_sub ((hasDerivAt_id' _).log (by positivity))
  rw [hder1.deriv, hder2.deriv]
  field_simp
  ring

/-- The screened vortex interaction Wq = 4π²·Js/(q² + κ²), with κ² = 4π²·Js·nf/kT, satisfies the linearised mean-field equation q²·Wq = 4π²·Js·(1 − nf·Wq/kT). -/
theorem screened_interaction_solves_mean_field_equation (q Js nf kT Wq : ℝ) (hq : 0 < q) (hJs : 0 < Js) (hnf : 0 < nf) (hkT : 0 < kT)
    (eWq : Wq = 4 * π ^ 2 * Js / (q ^ 2 + 4 * π ^ 2 * Js * nf / kT)) :
    q ^ 2 * Wq = 4 * π ^ 2 * Js * (1 - nf * Wq / kT) := by
  subst eWq
  field_simp
  ring

/-- For the screened interaction Wq = 4π²·Js/(q² + κ²), with κ² = 4π²·Js·nf/kT, the stiffness at wave number q, defined as q²·Wq/(4π²), equals Js·q²/(q² + κ²). -/
theorem stiffness_screened_by_unbound_vortices (q Js nf kT Wq : ℝ) (hq : 0 < q) (hJs : 0 < Js) (hnf : 0 < nf) (hkT : 0 < kT)
    (eWq : Wq = 4 * π ^ 2 * Js / (q ^ 2 + 4 * π ^ 2 * Js * nf / kT)) :
    q ^ 2 * Wq / (4 * π ^ 2) = Js * q ^ 2 / (q ^ 2 + 4 * π ^ 2 * Js * nf / kT) := by
  subst eWq
  field_simp

end ScreeningAndVortexFlowEquationsFor
